import Mathlib

/-!
# Oxide stoichiometry from the mass steps of an etch cycle

In each etch cycle, oxidation turns metal at a film's surface into oxide, and removal takes oxide away. At each weighing the film contains only metal and oxygen. Oxidation removes no metal, and removal takes away only oxide with x oxygen atoms per metal atom.

All film masses and atom numbers are per unit area. mM and mO are the masses of one metal and one oxygen atom, and n is the number of metal atoms removed per cycle. The residual oxide, also with ratio x, is constant or gains d metal atoms per cycle. In a model of the residue, each oxidation converts a further a metal atoms to oxide, and each removal takes the fraction f of the oxide present.

y0, y1 and y2 are the film masses at the start, after oxidation and after removal. The apparent oxygen-to-metal ratio is (mM/mO)(y1 − y0)/(y0 − y2).
-/

open Real

namespace OxideStoichiometryFromTheMassSteps

/-- With a constant residue, the mass loss on removal minus the mass gain on oxidation equals the mass of the metal removed. -/
theorem removal_loss_sub_oxidation_gain_eq_metal_mass (mM mO x n : ℝ) (hmM : 0 < mM) (hmO : 0 < mO) (hx : 0 < x) (hn : 0 < n) :
    (mM + x * mO) * n - mO * x * n = mM * n := by
  ring

/-- When the residual oxide gains d metal atoms per cycle, the apparent ratio minus x equals x·d·(mM + x·mO) divided by the net mass loss of the cycle, provided that this loss is not zero. -/
theorem apparent_ratio_sub_true_ratio_of_growing_residue (mM mO x n d : ℝ) (hmM : 0 < mM) (hmO : 0 < mO) (hx : 0 < x) (hn : 0 < n) (hd : 0 < d)
    (hne : mM * n - mO * x * d ≠ 0) :
    mM / mO * (mO * x * (n + d)) / (mM * n - mO * x * d) - x = x * d * (mM + x * mO) / (mM * n - mO * x * d) := by
  field_simp
  ring

/-- A residue holding a(1 − f)/f metal atoms is the same after one further oxidation and removal. -/
theorem steady_residue_unchanged_by_cycle (a f : ℝ) (ha : 0 < a) (hf : 0 < f) :
    (1 - f) * (a * (1 - f) / f + a) = a * (1 - f) / f := by
  field_simp
  ring

/-- The derivative of the apparent ratio with respect to the initial film mass y0 is −mM/mO times the removal loss y1 − y2, divided by the square of the net loss y0 − y2. -/
theorem deriv_apparent_ratio_wrt_initial_mass (mM mO y0 y1 y2 : ℝ) (hmM : 0 < mM) (hmO : 0 < mO) (hy0 : 0 < y0) (hy1 : 0 < y1)
    (hy2 : 0 < y2) (hne : y0 - y2 ≠ 0) (hne1 : (y0 - y2) ^ 2 ≠ 0) :
    deriv (fun y0 ↦ mM / mO * (y1 - y0) / (y0 - y2)) y0 = (-mM) / mO * (y1 - y2) / (y0 - y2) ^ 2 := by
  have hder : HasDerivAt (fun y0 ↦ mM / mO * (y1 - y0) / (y0 - y2)) _ y0 :=
    (((hasDerivAt_id' _).const_sub y1).const_mul (mM / mO)).fun_div ((hasDerivAt_id' _).sub_const y2) hne
  rw [hder.deriv]
  ring

/-- The derivative of the apparent ratio with respect to the film mass after oxidation, y1, is mM/mO divided by the net loss y0 − y2. -/
theorem deriv_apparent_ratio_wrt_mass_after_oxidation (mM mO y0 y1 y2 : ℝ) (hmM : 0 < mM) (hmO : 0 < mO) (hy0 : 0 < y0) (hy1 : 0 < y1)
    (hy2 : 0 < y2) (hne : y0 - y2 ≠ 0) :
    deriv (fun y1 ↦ mM / mO * (y1 - y0) / (y0 - y2)) y1 = mM / mO / (y0 - y2) := by
  have hder : HasDerivAt (fun y1 ↦ mM / mO * (y1 - y0) / (y0 - y2)) _ y1 :=
    (((hasDerivAt_id' _).sub_const y0).const_mul (mM / mO)).div_const (y0 - y2)
  rw [hder.deriv]
  ring

/-- The derivative of the apparent ratio with respect to the film mass after removal, y2, is mM/mO times the oxidation gain y1 − y0, divided by the square of the net loss y0 − y2. -/
theorem deriv_apparent_ratio_wrt_mass_after_removal (mM mO y0 y1 y2 : ℝ) (hmM : 0 < mM) (hmO : 0 < mO) (hy0 : 0 < y0) (hy1 : 0 < y1)
    (hy2 : 0 < y2) (hne : y0 - y2 ≠ 0) (hne1 : (y0 - y2) ^ 2 ≠ 0) :
    deriv (fun y2 ↦ mM / mO * (y1 - y0) / (y0 - y2)) y2 = mM / mO * (y1 - y0) / (y0 - y2) ^ 2 := by
  have hder : HasDerivAt (fun y2 ↦ mM / mO * (y1 - y0) / (y0 - y2)) _ y2 :=
    (hasDerivAt_const _ (mM / mO * (y1 - y0))).fun_div ((hasDerivAt_id' _).const_sub y0) hne
  rw [hder.deriv]
  ring

end OxideStoichiometryFromTheMassSteps
